import Mathlib

/-!
# Bilinear and biquadratic coupling in a Co/Ru/Co trilayer

Two cobalt layers, each uniformly magnetised in the film plane, are coupled through a rough ruthenium spacer. The applied field is zero, and in-plane anisotropy and exchange bias are neglected. The coupling energy per area is a cos t + b cos² t, where t is the signed in-plane angle between the two magnetisations, in radians. The bilinear coefficient a favours antiparallel alignment when positive and parallel alignment when negative. The biquadratic coefficient b is positive and favours perpendicular magnetisations. The symbol x stands for cos t, so that the energy becomes a x + b x², with x = 1 for the parallel and x = −1 for the antiparallel state.
-/

open Real

namespace BilinearAndBiquadraticCouplingInA

/-- The coupling energy, as a function of the cosine x, equals a square term centred at x = −a/(2b) plus the constant −a²/(4b). -/
theorem coupling_energy_eq_completed_square (a x b : ℝ) (hb : 0 < b) :
    a * x + b * x ^ 2 = b * (x + a / (2 * b)) ^ 2 - a ^ 2 / (4 * b) := by
  field_simp
  ring

/-- The coupling energy measured from that of the antiparallel state factors into (1 + x) and a − b(1 − x). -/
theorem energy_relative_to_antiparallel_factored (a x b : ℝ) (hb : 0 < b) :
    a * x + b * x ^ 2 - ((-a) + b) = (1 + x) * (a - b * (1 - x)) := by
  ring

/-- The derivative of the coupling energy with respect to the angle t is −sin t (a + 2b cos t). -/
theorem deriv_coupling_energy_wrt_angle (a t b : ℝ) (hb : 0 < b) :
    deriv (fun t ↦ a * cos t + b * (cos t) ^ 2) t = (-sin t) * (a + 2 * b * cos t) := by
  have hder : HasDerivAt (fun t ↦ a * cos t + b * (cos t) ^ 2) _ t :=
    ((hasDerivAt_id' _).cos.const_mul a).fun_add (((hasDerivAt_id' _).cos.fun_pow 2).const_mul b)
  rw [hder.deriv]
  ring

/-- The energy of the antiparallel state minus the vertex value −a²/(4b) of the energy parabola in x equals (2b − a)²/(4b). -/
theorem antiparallel_energy_sub_vertex_energy (a b : ℝ) (hb : 0 < b) :
    (-a) + b - (-a ^ 2) / (4 * b) = (2 * b - a) ^ 2 / (4 * b) := by
  field_simp
  ring

end BilinearAndBiquadraticCouplingInA
